import Mathlib

/-!
# Dielectric elastomer film at fixed voltage and at fixed charge

An incompressible neo-Hookean film with shear modulus μ, constant permittivity ε and undeformed thickness H lies between compliant electrodes. Its edges are free and it deforms homogeneously. The film is either connected to a source of fixed voltage, or disconnected from it with a fixed charge on the electrodes.

In the energy at fixed voltage, q is the charge on the electrodes, cap the capacitance of the film and v the voltage of the source.

At equilibrium both in-plane stretches equal x, the current length divided by the undeformed length. The dimensionless load is εU²/(μH²), where U is the voltage between the electrodes in either case. The symbol f = 1/x² − 1/x⁸ is the load at which x is an equilibrium stretch under fixed voltage.
-/

open Real

namespace DielectricElastomerFilmAtFixedVoltage

/-- The field energy of the charged film plus the energy change −v·q of the source equals a square term that is zero at q = cap·v, minus cap·v²/2. -/
theorem fixed_voltage_energy_complete_square (q cap v : ℝ) (hq : 0 < q) (hcap : 0 < cap) (hv : 0 < v) :
    q ^ 2 / (2 * cap) - v * q = (q - cap * v) ^ 2 / (2 * cap) - cap * v ^ 2 / 2 := by
  field_simp
  ring

/-- The load (x⁶ − 1)/x⁸ of the equilibrium with stretch x at fixed charge equals the load f of the equilibrium with the same stretch at fixed voltage. -/
theorem fixed_charge_load_eq_fixed_voltage_load (x f : ℝ) (hx : 0 < x) (ef : f = 1 / x ^ 2 - 1 / x ^ 8) :
    (x ^ 6 - 1) / x ^ 8 = f := by
  subst ef
  field_simp

end DielectricElastomerFilmAtFixedVoltage
